import Mathlib

/-!
# Optimal processor sprint under a temperature limit

A processor dissipates power proportional to the cube of its speed. It forms a single thermal node with constant heat capacity C and constant thermal resistance R to ambient, so its time constant is τ = RC. It starts at ambient temperature and must not exceed a maximum temperature. The sustainable speed is the one that holds it at this maximum. Sought is the speed profile that completes the most clock cycles in a given time of at least 2τ·ln(3/2).

The optimal profile starts with a sprint of duration 2τ·ln(3/2) and then continues at the sustainable speed. At time t during the sprint, y = exp(−t/(2τ)), and the temperature rise above ambient, divided by its maximum allowed value, is (27/4)·y²·(1 − y). S is the speed of the optimal profile and s that of any other permitted profile at the same time, both in units of the sustainable speed.
-/

open Real

namespace OptimalProcessorSprintUnderATemperature

/-- The derivative of y²(1 − y), the scaled temperature rise during the sprint without its factor 27/4, with respect to y is y(2 − 3y). -/
theorem deriv_sprint_temperature_rise_without_prefactor (y : ℝ) (hy : 0 < y) :
    deriv (fun y ↦ y ^ 2 * (1 - y)) y = y * (2 - 3 * y) := by
  have hder : HasDerivAt (fun y ↦ y ^ 2 * (1 - y)) _ y :=
    ((hasDerivAt_id' _).fun_pow 2).fun_mul ((hasDerivAt_id' _).const_sub 1)
  rw [hder.deriv]
  ring

/-- The difference s³ − S³ between the powers at the two speeds, in units of the power at the sustainable speed, minus its linear part 3S²(s − S), equals (s − S)²(s + 2S). -/
theorem power_difference_sub_linear_part (s S : ℝ) (hs : 0 < s) (hS : 0 < S) :
    s ^ 3 - S ^ 3 - 3 * S ^ 2 * (s - S) = (s - S) ^ 2 * (s + 2 * S) := by
  ring

end OptimalProcessorSprintUnderATemperature
